import Mathlib

/-!
# Onset of velocity saturation in a double-gate transistor

In the channel of an n-channel double-gate transistor, the electron drift velocity is μE/(1 + E/f) up to the lateral field E = f and constant beyond it; μ is the mobility. The point where E = f is the onset of saturation. On its source side, the mobile charge is taken as proportional to the gate overdrive minus the channel potential, which is measured from the source end.

In the first two theorems, p is the gate overdrive, s is f times the channel length from source to onset, and the channel potential at the onset is p·s/(p + s), called vd in the first.

In the third theorem, p is instead the gate overdrive minus the channel potential at the onset, and v is the channel potential minus its value at the onset. The field on the source side is then (p·f/2)/(p/2 − v).
-/

open Real

namespace OnsetOfVelocitySaturationInA

/-- The gate overdrive minus the channel potential at the onset of saturation equals p²/(p + s). -/
theorem overdrive_remaining_at_saturation_onset (p s vd : ℝ) (hp : 0 < p) (hs : 0 < s) (evd : vd = p * s / (p + s)) :
    p - vd = p ^ 2 / (p + s) := by
  subst evd
  field_simp
  ring

/-- At fixed gate overdrive, the derivative of the onset potential p·s/(p + s) with respect to s is p²/(p + s)². -/
theorem deriv_onset_potential_wrt_field_times_length (p s : ℝ) (hp : 0 < p) (hs : 0 < s) :
    deriv (fun s ↦ p * s / (p + s)) s = p ^ 2 / (p + s) ^ 2 := by
  have hder : HasDerivAt (fun s ↦ p * s / (p + s)) _ s :=
    ((hasDerivAt_id' _).const_mul p).fun_div ((hasDerivAt_id' _).const_add p) (by positivity)
  rw [hder.deriv]
  ring

/-- For the source-side field, the product of the field and its derivative with respect to the channel potential equals 2f²/p at the onset. This product is the second derivative of the potential along the channel. -/
theorem potential_curvature_on_source_side_of_onset (f p : ℝ) (hf : 0 < f) (hp : 0 < p) (hne : p / 2 - 0 ≠ 0) :
    p * f / 2 / (p / 2 - 0) * deriv (fun v ↦ p * f / 2 / (p / 2 - v)) 0 = 2 * f ^ 2 / p := by
  have hder : HasDerivAt (fun v ↦ p * f / 2 / (p / 2 - v)) _ 0 :=
    (hasDerivAt_const _ (p * f / 2)).fun_div ((hasDerivAt_id' _).const_sub (p / 2)) (by positivity)
  rw [hder.deriv]
  grind

end OnsetOfVelocitySaturationInA
